import Mathlib

/-!
# Local slopes of three voltage-acceleration laws for transistor lifetime

Let t(V) be the life of a transistor at constant gate voltage V, that is, the time to reach a fixed failure criterion at fixed temperature and device area. Three models are considered: the exponential-V law, the power law and the exponential-1/V law. They are assumed to share the life tₛ and the slope −d ln t/dV at the stress voltage.

In the theorems, v is the gate voltage, a is the stress voltage, and k is the shared slope −d ln t/dV at the stress voltage. All three are positive. Each function differentiated with respect to v is ln(t(v)/tₛ) for one model. Since tₛ is constant, minus its derivative is that model's local slope −d ln t/dv.
-/

open Real

namespace LocalSlopesOfThreeVoltageAcceleration

/-- For the exponential-V law, ln(t/tₛ) = k(a − v), the local slope −d ln t/dv equals k at every positive gate voltage v. -/
theorem exponential_voltage_law_slope_is_constant (v a k : ℝ) (hv : 0 < v) (ha : 0 < a) (hk : 0 < k) :
    -deriv (fun v ↦ k * (a - v)) v = k := by
  have hder : HasDerivAt (fun v ↦ k * (a - v)) _ v :=
    ((hasDerivAt_id' _).const_sub a).const_mul k
  rw [hder.deriv]
  ring

/-- For the power law, ln(t/tₛ) = k·a·ln(a/v), the local slope −d ln t/dv equals k·a/v. -/
theorem power_law_slope_is_inverse_in_voltage (v a k : ℝ) (hv : 0 < v) (ha : 0 < a) (hk : 0 < k) :
    -deriv (fun v ↦ k * a * log (a / v)) v = k * a / v := by
  have hder : HasDerivAt (fun v ↦ k * a * log (a / v)) _ v :=
    (((hasDerivAt_const _ a).fun_div (hasDerivAt_id' _) (by positivity)).log (by positivity)).const_mul (k * a)
  rw [hder.deriv]
  field_simp
  ring

/-- For the exponential-1/V law, ln(t/tₛ) = k·a²·(1/v − 1/a), the local slope −d ln t/dv equals k·(a/v)². -/
theorem exponential_reciprocal_voltage_law_slope_is_inverse_square (v a k : ℝ) (hv : 0 < v) (ha : 0 < a) (hk : 0 < k) :
    -deriv (fun v ↦ k * a ^ 2 * (1 / v - 1 / a)) v = k * (a / v) ^ 2 := by
  have hder : HasDerivAt (fun v ↦ k * a ^ 2 * (1 / v - 1 / a)) _ v :=
    (((hasDerivAt_const _ 1).fun_div (hasDerivAt_id' _) (by positivity)).sub_const (1 / a)).const_mul (k * a ^ 2)
  rw [hder.deriv]
  ring

end LocalSlopesOfThreeVoltageAcceleration
